import Mathlib

/-!
# Pressure error and thickness evening in wafer polishing

A wafer of uneven thickness is polished between a carrier film and a pad, backed by a rigid carrier and a rigid platen held parallel. Film and pad respond linearly and locally, with stiffnesses kf and kp (pressure per length); in series they give kf·kp/(kf + kp). The wafer is incompressible, touches both layers everywhere and bends as a thin plate of bending stiffness Dw.

For a cosine thickness variation of wavenumber q, the unloaded wafer's front face stands out towards the pad with amplitude ff and its back face towards the carrier with amplitude gg. Under load the wafer moves towards the carrier by a further amplitude Y; Pp is the pressure amplitude at the polished face.

For removal by Preston's law at long wavelength, X is the mean depth removed, a the initial thickness deviation from the mean, p the mean pressure and k the series stiffness.
-/

open Real

namespace PressureErrorAndThicknessEveningIn

/-- The logarithmic derivative of the series stiffness kf·kp/(kf + kp) with respect to the film stiffness, ∂ln K/∂ln kf, equals kp/(kf + kp). -/
theorem log_sensitivity_of_series_stiffness_to_film (kf kp : ℝ) (hkf : 0 < kf) (hkp : 0 < kp) :
    kf * deriv (fun kf ↦ log (kf * kp / (kf + kp))) kf = kp / (kf + kp) := by
  have hder : HasDerivAt (fun kf ↦ log (kf * kp / (kf + kp))) _ kf :=
    (((hasDerivAt_id' _).mul_const kp).fun_div ((hasDerivAt_id' _).add_const kp) (by positivity)).log (by positivity)
  rw [hder.deriv]
  field_simp
  ring

/-- For the given displacement amplitude Y of the wafer, the pad stiffness times the amplitude ff − Y of the pad compression equals the closed expression for the pressure amplitude Pp. -/
theorem polished_face_pressure_from_pad_compression (kf kp q Dw ff gg Pp Y : ℝ) (hkf : 0 < kf) (hkp : 0 < kp) (hq : 0 < q) (hDw : 0 < Dw)
    (hff : 0 < ff) (hgg : 0 < gg)
    (ePp : Pp = kp * (kf * (ff + gg) + Dw * q ^ 4 * ff) / (kf + kp + Dw * q ^ 4))
    (eY : Y = (kp * ff - kf * gg) / (kf + kp + Dw * q ^ 4)) :
    kp * (ff - Y) = Pp := by
  subst eY ePp
  field_simp
  ring

/-- The relative deviation of the pressure amplitude Pp from its long-wavelength value, the series stiffness times the thickness amplitude ff + gg, is a bending factor times a bracket that depends on the front face's share of the thickness variation. -/
theorem relative_bending_correction_to_pressure_amplitude (kf kp q Dw ff gg Pp : ℝ) (hkf : 0 < kf) (hkp : 0 < kp) (hq : 0 < q) (hDw : 0 < Dw)
    (hff : 0 < ff) (hgg : 0 < gg)
    (ePp : Pp = kp * (kf * (ff + gg) + Dw * q ^ 4 * ff) / (kf + kp + Dw * q ^ 4)) :
    Pp / (kf * kp / (kf + kp) * (ff + gg)) - 1 = Dw * q ^ 4 / (kf + kp + Dw * q ^ 4) * (ff / (ff + gg) * (kf + kp) / kf - 1) := by
  subst ePp
  field_simp
  ring

/-- The thickness deviation a·exp(−kX/p) changes with the mean removed depth X at a rate of −k/p times itself. -/
theorem exponential_thickness_deviation_satisfies_removal_law (X a p k : ℝ) (hX : 0 < X) (ha : 0 < a) (hp : 0 < p) (hk : 0 < k) :
    deriv (fun X ↦ a * exp ((-k) * X / p)) X = (-k) / p * a * exp ((-k) * X / p) := by
  have hder : HasDerivAt (fun X ↦ a * exp ((-k) * X / p)) _ X :=
    (((hasDerivAt_id' _).const_mul (-k)).div_const p).exp.const_mul a
  rw [hder.deriv]
  ring

end PressureErrorAndThicknessEveningIn
